import Mathlib

/-!
# Electron transfer from a quantum dot in a static electric field: emission yield, Marcus rate and local field

A quantum dot's excited state decays by first-order processes, including emission and irreversible electron transfer. A static field shifts dG, the free energy of the charge-separated state minus that of the emitting state, by x and leaves other parameters unchanged. Ks is the total decay rate constant at zero field; k1 and k2 are the first and second derivatives of the transfer rate constant with respect to dG there.

In Marcus theory, q is the nuclear coordinate, lams the reorganisation energy, th the thermal energy k_BT, and kM the transfer rate divided by its maximum.

The dot is a sphere of radius ar and dielectric constant ep in a medium of dielectric constant em. Fs is the field strength far away, and rr the distance from the centre. Potentials omit their common factor cos γ, where γ is the polar angle from the field.
-/

open Real

namespace ElectronTransferFromAQuantumDot

/-- With the transfer rate expanded to second order in the shift x, the emission yield relative to its zero-field value is Ks/(Ks + k1·x + k2·x²/2). Its derivative with respect to x at x = 0 is −k1/Ks. -/
theorem relative_yield_slope_at_zero_shift (k1 k2 Ks : ℝ) (hKs : 0 < Ks) (hne : Ks + k1 * 0 + k2 * 0 ^ 2 / 2 ≠ 0) :
    deriv (fun x ↦ Ks / (Ks + k1 * x + k2 * x ^ 2 / 2)) 0 = (-k1) / Ks := by
  have hder : HasDerivAt (fun x ↦ Ks / (Ks + k1 * x + k2 * x ^ 2 / 2)) _ 0 :=
    (hasDerivAt_const _ Ks).fun_div ((((hasDerivAt_id' _).const_mul k1).const_add Ks).fun_add ((((hasDerivAt_id' _).fun_pow 2).const_mul k2).div_const 2)) (by positivity)
  rw [hder.deriv]
  field_simp
  ring

/-- The vertical gap between the charge-separated parabola lams·(q − 1)² + dG and the emitting-state parabola lams·q² equals dG + lams − 2·lams·q. -/
theorem vertical_gap_linear_in_nuclear_coordinate (q dG lams : ℝ) (hlams : 0 < lams) :
    lams * (q - 1) ^ 2 + dG - lams * q ^ 2 = dG + lams - 2 * lams * q := by
  ring

/-- The derivative of the Marcus factor kM = exp(−(dG + lams)²/(4·lams·th)) with respect to dG, divided by kM, equals −(dG + lams)/(2·lams·th). -/
theorem marcus_rate_logarithmic_derivative (dG lams th kM : ℝ) (hlams : 0 < lams) (hth : 0 < th)
    (ekM : kM = exp ((-(dG + lams) ^ 2) / (4 * lams * th))) :
    deriv (fun dG ↦ exp ((-(dG + lams) ^ 2) / (4 * lams * th))) dG / kM = (-(dG + lams)) / (2 * lams * th) := by
  subst ekM
  have hder : HasDerivAt (fun dG ↦ exp ((-(dG + lams) ^ 2) / (4 * lams * th))) _ dG :=
    ((((hasDerivAt_id' _).add_const lams).fun_pow 2).fun_neg.div_const (4 * lams * th)).exp
  rw [hder.deriv]
  field_simp
  ring

/-- With the local-field factor f = 3·em/(ep + 2·em), the inner potential −f·Fs·rr and the outer potential −Fs·rr + (1 − f)·Fs·ar³/rr² agree at the surface rr = ar. -/
theorem potential_continuous_at_dot_surface (ep em ar Fs : ℝ) (hep : 0 < ep) (hem : 0 < em) (har : 0 < ar) (hFs : 0 < Fs) :
    (-(3 * em / (ep + 2 * em))) * Fs * ar = (-Fs) * ar + (1 - 3 * em / (ep + 2 * em)) * Fs * ar ^ 3 / ar ^ 2 := by
  field_simp
  ring

/-- With f = 3·em/(ep + 2·em), ep times the radial derivative of the inner potential −f·Fs·rr, at any rr > 0, equals em times the radial derivative of the outer potential −Fs·rr + (1 − f)·Fs·ar³/rr² at the surface. For rr = ar this is the continuity of the normal component of the displacement. -/
theorem normal_displacement_continuous_at_dot_surface (ep em ar Fs rr : ℝ) (hep : 0 < ep) (hem : 0 < em) (har : 0 < ar) (hFs : 0 < Fs)
    (hrr : 0 < rr) :
    ep * deriv (fun rr ↦ (-(3 * em / (ep + 2 * em))) * Fs * rr) rr = em * deriv (fun rr ↦ (-Fs) * rr + (1 - 3 * em / (ep + 2 * em)) * Fs * ar ^ 3 / rr ^ 2) ar := by
  have hder1 : HasDerivAt (fun rr ↦ (-(3 * em / (ep + 2 * em))) * Fs * rr) _ rr :=
    (hasDerivAt_id' _).const_mul ((-(3 * em / (ep + 2 * em))) * Fs)
  have hder2 : HasDerivAt (fun rr ↦ (-Fs) * rr + (1 - 3 * em / (ep + 2 * em)) * Fs * ar ^ 3 / rr ^ 2) _ ar :=
    ((hasDerivAt_id' _).const_mul (-Fs)).fun_add ((hasDerivAt_const _ ((1 - 3 * em / (ep + 2 * em)) * Fs * ar ^ 3)).fun_div ((hasDerivAt_id' _).fun_pow 2) (by positivity))
  rw [hder1.deriv, hder2.deriv]
  field_simp
  ring

end ElectronTransferFromAQuantumDot
